import Mathlib

/-!
# Diffusion of one species through a stagnant gas mixture

Species 1 diffuses along z through a stagnant carrier in an ideal gas at uniform temperature and pressure, without external forces.

In the molecular picture, v is a molecule's velocity along z, t is time, gam is the rate at which collisions with the carrier damp the mean velocity, and kap is the initial relative concentration gradient: the concentration starts proportional to 1 + kap·z.

In the steady state, cs is the total molar concentration and Ns the constant molar flux of species 1. The carrier consists of species 2 and 3, whose binary diffusion coefficients with species 1 are D12 and D13. The mole fractions at z = 0 are x1, x2 and x3 = 1 − x1 − x2; X2 and X3 are those of the carrier species at z. The Stefan–Maxwell equations with zero carrier fluxes are the premise for these profiles.
-/

open Real

namespace DiffusionOfOneSpeciesThroughA

/-- For positive gam, t and kap, the function g = kap·(z − v·(1 − exp(−gam·t))/gam), which is kap times the position traced back with an exponentially fading velocity memory, satisfies ∂g/∂t + v·∂g/∂z = −gam·v·∂g/∂v. -/
theorem traced_back_position_solves_damped_transport_equation (gam t kap v z : ℝ) (hgam : 0 < gam) (ht : 0 < t) (hkap : 0 < kap) :
    deriv (fun t ↦ kap * (z - v * (1 - exp ((-gam) * t)) / gam)) t + v * deriv (fun z ↦ kap * (z - v * (1 - exp ((-gam) * t)) / gam)) z = (-gam) * v * deriv (fun v ↦ kap * (z - v * (1 - exp ((-gam) * t)) / gam)) v := by
  have hder1 : HasDerivAt (fun t ↦ kap * (z - v * (1 - exp ((-gam) * t)) / gam)) _ t :=
    ((((((hasDerivAt_id' _).const_mul (-gam)).exp.const_sub 1).const_mul v).div_const gam).const_sub z).const_mul kap
  have hder2 : HasDerivAt (fun z ↦ kap * (z - v * (1 - exp ((-gam) * t)) / gam)) _ z :=
    ((hasDerivAt_id' _).sub_const (v * (1 - exp ((-gam) * t)) / gam)).const_mul kap
  have hder3 : HasDerivAt (fun v ↦ kap * (z - v * (1 - exp ((-gam) * t)) / gam)) _ v :=
    ((((hasDerivAt_id' _).mul_const (1 - exp ((-gam) * t))).div_const gam).const_sub z).const_mul kap
  rw [hder1.deriv, hder2.deriv, hder3.deriv]
  field_simp
  ring

/-- The profile X2 = x2·exp(Ns·z/(cs·D12)) satisfies dX2/dz = X2·Ns/(cs·D12), the Stefan–Maxwell equation of a stagnant carrier species. -/
theorem exponential_carrier_profile_solves_stefan_maxwell (x2 D12 cs Ns z X2 : ℝ) (hx2 : 0 < x2) (hD12 : 0 < D12) (hcs : 0 < cs) (hNs : 0 < Ns)
    (eX2 : X2 = x2 * exp (Ns * z / (cs * D12))) :
    deriv (fun z ↦ x2 * exp (Ns * z / (cs * D12))) z = X2 * Ns / (cs * D12) := by
  subst eX2
  have hder : HasDerivAt (fun z ↦ x2 * exp (Ns * z / (cs * D12))) _ z :=
    (((hasDerivAt_id' _).const_mul Ns).div_const (cs * D12)).exp.const_mul x2
  rw [hder.deriv]
  ring

/-- With X2 = x2·exp(Ns·z/(cs·D12)) and X3 = x3·exp(Ns·z/(cs·D13)), the mole fraction 1 − X2 − X3 of species 1 satisfies −cs·(d(1 − X2 − X3)/dz)/(X2/D12 + X3/D13) = Ns at every z where the denominator is nonzero. -/
theorem exponential_carrier_profiles_give_constant_flux (x1 x2 D12 D13 cs Ns z X2 x3 X3 : ℝ) (hx1 : 0 < x1) (hx2 : 0 < x2) (hD12 : 0 < D12)
    (hD13 : 0 < D13) (hcs : 0 < cs) (hNs : 0 < Ns) (hne : X2 / D12 + X3 / D13 ≠ 0)
    (eX2 : X2 = x2 * exp (Ns * z / (cs * D12))) (ex3 : x3 = 1 - x1 - x2)
    (eX3 : X3 = x3 * exp (Ns * z / (cs * D13))) :
    (-cs) * deriv (fun z ↦ 1 - x2 * exp (Ns * z / (cs * D12)) - (1 - x1 - x2) * exp (Ns * z / (cs * D13))) z / (X2 / D12 + X3 / D13) = Ns := by
  subst eX3 ex3 eX2
  have hder : HasDerivAt (fun z ↦ 1 - x2 * exp (Ns * z / (cs * D12)) - (1 - x1 - x2) * exp (Ns * z / (cs * D13))) _ z :=
    (((((hasDerivAt_id' _).const_mul Ns).div_const (cs * D12)).exp.const_mul x2).const_sub 1).fun_sub ((((hasDerivAt_id' _).const_mul Ns).div_const (cs * D13)).exp.const_mul (1 - x1 - x2))
  rw [hder.deriv]
  grind

end DiffusionOfOneSpeciesThroughA
